import Mathlib

/-!
# Ligand reaction orders in metal deposition from complexes

A metal ion M forms complexes MLⱼ with a ligand L at equilibrium, with constant activity coefficients; concentrations are in units of 1 mol/L. In the first theorem j runs from 0 to 3: x is the free ligand concentration, b1, b2, b3 are the cumulative stability constants, ct is the total metal concentration, Sden = 1 + b1·x + b2·x² + b3·x³, and nus is the mean number of ligands per metal ion. The free metal concentration is ct/Sden.

The second theorem concerns a model silver bath where Ag(CN)₃²⁻ dominates and Ag(CN)₂⁻ discharges. Here s is total cyanide, cc is total silver, and free cyanide is taken as s − 3·cc. At constant potential the cathodic partial current is assumed proportional to the concentration of the discharging complex, hence, at fixed cc, to 1/(s − 3·cc).
-/

open Real

namespace LigandReactionOrdersInMetalDeposition

/-- For complexes with up to three ligands at fixed total metal, the derivative of the logarithm of the free metal concentration with respect to the logarithm of the free ligand concentration equals minus the mean ligand number. -/
theorem free_metal_log_slope_eq_neg_mean_ligand_number (x b1 b2 b3 ct Sden nus : ℝ) (hx : 0 < x) (hb1 : 0 < b1) (hb2 : 0 < b2) (hb3 : 0 < b3)
    (hct : 0 < ct) (eSden : Sden = 1 + b1 * x + b2 * x ^ 2 + b3 * x ^ 3)
    (enus : nus = (b1 * x + 2 * b2 * x ^ 2 + 3 * b3 * x ^ 3) / Sden) :
    x * deriv (fun x ↦ log (ct / (1 + b1 * x + b2 * x ^ 2 + b3 * x ^ 3))) x = -nus := by
  subst enus eSden
  have hder : HasDerivAt (fun x ↦ log (ct / (1 + b1 * x + b2 * x ^ 2 + b3 * x ^ 3))) _ x :=
    ((hasDerivAt_const _ ct).fun_div (((((hasDerivAt_id' _).const_mul b1).const_add 1).fun_add (((hasDerivAt_id' _).fun_pow 2).const_mul b2)).fun_add (((hasDerivAt_id' _).fun_pow 3).const_mul b3)) (by positivity)).log (by positivity)
  rw [hder.deriv]
  field_simp
  ring

/-- At fixed total silver cc, the factor 1/(s − 3·cc) of the cathodic current has the order (logarithmic derivative) (2 − 3)·(1 + 3·cc/(s − 3·cc)) in total cyanide s. Here 2 and 3 are the ligand numbers of the discharging and the dominant complex. -/
theorem cathodic_current_order_in_total_cyanide (s cc : ℝ) (hs : 0 < s) (hcc : 0 < cc) (hne : s - 3 * cc ≠ 0) :
    s * deriv (fun s ↦ log (1 / (s - 3 * cc))) s = (2 - 3) * (1 + 3 * cc / (s - 3 * cc)) := by
  have hder : HasDerivAt (fun s ↦ log (1 / (s - 3 * cc))) _ s :=
    ((hasDerivAt_const _ 1).fun_div ((hasDerivAt_id' _).sub_const (3 * cc)) hne).log (by positivity)
  rw [hder.deriv]
  field_simp
  ring

end LigandReactionOrdersInMetalDeposition
